import Mathlib

/-!
# Curie–Weiss susceptibility of a two-sublattice antiferromagnet at the Néel temperature

Spins S occupy two equivalent sublattices and are treated in the molecular-field approximation. The energy aa is the antiferromagnetic coupling between the sublattices, and bb is the coupling within a sublattice (positive if ferromagnetic), each summed over the neighbours of one spin. The number cc is S(S+1)/3. The susceptibility χ is the derivative of the mean spin per site with respect to the field, measured as an energy, at zero field.

Taken as given are the Néel temperature, k_B·T_N = cc·(aa + bb), the Curie–Weiss temperature, k_B·θ = cc·(bb − aa), and the Curie–Weiss law χ(T) = cc/(k_B·T − k_B·θ) for T ≥ T_N. With the reduced temperature tt = T/T_N, this law reads χ(T)/χ(T_N) = 2·aa/(tt·(aa + bb) + aa − bb). Both theorems assume aa > 0 and bb > 0.
-/

open Real

namespace CurieWeissSusceptibilityOfATwo

/-- For positive aa, bb and cc, the Curie–Weiss susceptibility at the Néel temperature, cc/(k_B·T_N − k_B·θ), equals 1/(2·aa), independent of bb and cc. -/
theorem curie_weiss_susceptibility_at_neel_temperature (aa bb cc : ℝ) (haa : 0 < aa) (hbb : 0 < bb) (hcc : 0 < cc)
    (hne : cc * (aa + bb) - cc * (bb - aa) ≠ 0) :
    cc / (cc * (aa + bb) - cc * (bb - aa)) = 1 / (2 * aa) := by
  grind

/-- For positive aa and bb, the derivative of the Curie–Weiss expression for χ(T)/χ(T_N) with respect to the reduced temperature tt equals −(aa + bb)/(2·aa) at tt = 1. -/
theorem reduced_curie_weiss_slope_at_neel_temperature (aa bb : ℝ) (haa : 0 < aa) (hbb : 0 < bb) (hne : 1 * (aa + bb) + aa - bb ≠ 0) :
    deriv (fun tt ↦ 2 * aa / (tt * (aa + bb) + aa - bb)) 1 = (-(aa + bb)) / (2 * aa) := by
  have hder : HasDerivAt (fun tt ↦ 2 * aa / (tt * (aa + bb) + aa - bb)) _ 1 :=
    (hasDerivAt_const _ (2 * aa)).fun_div ((((hasDerivAt_id' _).mul_const (aa + bb)).add_const aa).sub_const bb) (by positivity)
  rw [hder.deriv]
  grind

end CurieWeissSusceptibilityOfATwo
